import Mathlib

/-!
# Entropy production in Cattaneo heat conduction

A rigid conductor obeys, in one dimension, energy conservation cs·∂Ts/∂t = −qx and Cattaneo's law ts·∂qs/∂t + qs = −ks·thx. Here Ts is temperature, Tr a reference temperature, qs heat flux, thx = ∂Ts/∂x, qx = ∂qs/∂x, cs heat capacity per volume, ks conductivity, ts relaxation time, t time and x position. Entropy production is the entropy density's time derivative plus the entropy flux's divergence. The extended density adds −al·qs²/2 to the equilibrium density cs·log(Ts/Tr); to second order, the second law requires al = ts/(ks·Tr²). The ratio thx/qs in trial initial data is lam.

An insulated film of thickness Ls starts with qs = 0 and Ts − Tr = As·(1 + cos(πx/Ls)), As being the mean temperature rise. Its profile oscillates with damping rate gs = 1/(2·ts) and angular frequency ws, where gs² + ws² = ks·π²/(cs·ts·Ls²).
-/

open Real

namespace EntropyProductionInCattaneoHeatConduction

/-- With the chain rule and energy conservation, the time derivative of the equilibrium entropy density cs·log(Ts/Tr) plus the divergence of the entropy flux qs/Ts equals −qs·thx/Ts². -/
theorem equilibrium_entropy_production (Ts Tr cs qs thx qx : ℝ) (hTs : 0 < Ts) (hTr : 0 < Tr) (hcs : 0 < cs) :
    deriv (fun Ts ↦ cs * log (Ts / Tr)) Ts * ((-qx) / cs) + deriv (fun Ts ↦ qs / Ts) Ts * thx + deriv (fun qs ↦ qs / Ts) qs * qx = (-qs) * thx / Ts ^ 2 := by
  have hder1 : HasDerivAt (fun Ts ↦ cs * log (Ts / Tr)) _ Ts :=
    (((hasDerivAt_id' _).div_const Tr).log (by positivity)).const_mul cs
  have hder2 : HasDerivAt (fun Ts ↦ qs / Ts) _ Ts :=
    (hasDerivAt_const _ qs).fun_div (hasDerivAt_id' _) (by positivity)
  have hder3 : HasDerivAt (fun qs ↦ qs / Ts) _ qs :=
    (hasDerivAt_id' _).div_const Ts
  rw [hder1.deriv, hder2.deriv, hder3.deriv]
  field_simp
  ring

/-- With ∂qs/∂t taken from Cattaneo's law, the production of equilibrium entropy −qs·thx/Ts² equals qs²/(ks·Ts²) plus ts/(2·ks·Ts²) times the time derivative of qs². -/
theorem equilibrium_entropy_production_split_by_cattaneo_law (Ts ks ts qs thx : ℝ) (hTs : 0 < Ts) (hks : 0 < ks) (hts : 0 < ts) :
    (-qs) * thx / Ts ^ 2 = qs ^ 2 / (ks * Ts ^ 2) + ts / (2 * ks * Ts ^ 2) * deriv (fun qs ↦ qs ^ 2) qs * ((-(qs + ks * thx)) / ts) := by
  have hder : HasDerivAt (fun qs ↦ qs ^ 2) _ qs :=
    (hasDerivAt_id' _).fun_pow 2
  rw [hder.deriv]
  field_simp
  ring

/-- For a temperature gradient thx = lam·qs, the second-order trial production (al·ks/ts − 1/Tr²)·qs·thx + al·qs²/ts equals qs² times an affine function of lam, with intercept al/ts and slope al·ks/ts − 1/Tr². -/
theorem trial_production_affine_in_gradient_to_flux_ratio (Tr ks ts qs al lam : ℝ) (hTr : 0 < Tr) (hks : 0 < ks) (hts : 0 < ts) :
    (al * ks / ts - 1 / Tr ^ 2) * qs * (lam * qs) + al * qs ^ 2 / ts = (al / ts + lam * (al * ks / ts - 1 / Tr ^ 2)) * qs ^ 2 := by
  ring

/-- With ∂qs/∂t taken from Cattaneo's law, the term −ts·qs²/(2·ks·Tr²) of the extended entropy density changes at the rate qs²/(ks·Tr²) + qs·thx/Tr². -/
theorem rate_of_heat_flux_term_in_extended_entropy (Tr ks ts qs thx : ℝ) (hTr : 0 < Tr) (hks : 0 < ks) (hts : 0 < ts) :
    deriv (fun qs ↦ (-ts) * qs ^ 2 / (2 * ks * Tr ^ 2)) qs * ((-(qs + ks * thx)) / ts) = qs ^ 2 / (ks * Tr ^ 2) + qs * thx / Tr ^ 2 := by
  have hder : HasDerivAt (fun qs ↦ (-ts) * qs ^ 2 / (2 * ks * Tr ^ 2)) _ qs :=
    (((hasDerivAt_id' _).fun_pow 2).const_mul (-ts)).div_const (2 * ks * Tr ^ 2)
  rw [hder.deriv]
  field_simp
  ring

/-- The film's damped mode, with a temperature rise that varies about As as cos(πx/Ls) and a heat flux proportional to sin(πx/Ls), satisfies energy conservation: cs times the time derivative of the temperature rise equals minus the x-derivative of the flux. -/
theorem film_mode_satisfies_energy_conservation (cs t x Ls As gs ws : ℝ) (hcs : 0 < cs) (ht : 0 < t) (hx : 0 < x) (hLs : 0 < Ls)
    (hAs : 0 < As) (hgs : 0 < gs) (hws : 0 < ws) :
    cs * deriv (fun t ↦ As * (1 + exp ((-gs) * t) * (cos (ws * t) + gs / ws * sin (ws * t)) * cos (π * x / Ls))) t = -deriv (fun x ↦ cs * As * (gs ^ 2 + ws ^ 2) * Ls / (π * ws) * exp ((-gs) * t) * sin (ws * t) * sin (π * x / Ls)) x := by
  have hder1 : HasDerivAt (fun t ↦ As * (1 + exp ((-gs) * t) * (cos (ws * t) + gs / ws * sin (ws * t)) * cos (π * x / Ls))) _ t :=
    (((((hasDerivAt_id' _).const_mul (-gs)).exp.fun_mul (((hasDerivAt_id' _).const_mul ws).cos.fun_add (((hasDerivAt_id' _).const_mul ws).sin.const_mul (gs / ws)))).mul_const (cos (π * x / Ls))).const_add 1).const_mul As
  have hder2 : HasDerivAt (fun x ↦ cs * As * (gs ^ 2 + ws ^ 2) * Ls / (π * ws) * exp ((-gs) * t) * sin (ws * t) * sin (π * x / Ls)) _ x :=
    (((hasDerivAt_id' _).const_mul π).div_const Ls).sin.const_mul (cs * As * (gs ^ 2 + ws ^ 2) * Ls / (π * ws) * exp ((-gs) * t) * sin (ws * t))
  rw [hder1.deriv, hder2.deriv]
  field_simp
  ring

/-- Let f = exp(−gs·t)·(cos(ws·t) + (gs/ws)·sin(ws·t)) and g = (√(gs² + ws²)/ws)·exp(−gs·t)·sin(ws·t) be the film's dimensionless temperature and flux amplitudes. The time derivative of 1 − f² − g², the second-order gain of extended entropy as a fraction of its total, equals 4·gs·g². -/
theorem film_extended_entropy_gain_rate (t gs ws : ℝ) (ht : 0 < t) (hgs : 0 < gs) (hws : 0 < ws) :
    deriv (fun t ↦ 1 - exp ((-2) * gs * t) * (cos (ws * t) + gs / ws * sin (ws * t)) ^ 2 - (gs ^ 2 + ws ^ 2) / ws ^ 2 * exp ((-2) * gs * t) * (sin (ws * t)) ^ 2) t = 4 * gs * (gs ^ 2 + ws ^ 2) / ws ^ 2 * exp ((-2) * gs * t) * (sin (ws * t)) ^ 2 := by
  have hder : HasDerivAt (fun t ↦ 1 - exp ((-2) * gs * t) * (cos (ws * t) + gs / ws * sin (ws * t)) ^ 2 - (gs ^ 2 + ws ^ 2) / ws ^ 2 * exp ((-2) * gs * t) * (sin (ws * t)) ^ 2) _ t :=
    ((((hasDerivAt_id' _).const_mul ((-2) * gs)).exp.fun_mul ((((hasDerivAt_id' _).const_mul ws).cos.fun_add (((hasDerivAt_id' _).const_mul ws).sin.const_mul (gs / ws))).fun_pow 2)).const_sub 1).fun_sub ((((hasDerivAt_id' _).const_mul ((-2) * gs)).exp.const_mul ((gs ^ 2 + ws ^ 2) / ws ^ 2)).fun_mul (((hasDerivAt_id' _).const_mul ws).sin.fun_pow 2))
  rw [hder.deriv]
  grind

/-- The expression that results from integrating the squared dimensionless flux amplitude g² term by term over all t ≥ 0 simplifies algebraically to 1/(4·gs). -/
theorem integrated_squared_flux_amplitude_expression_simplifies (gs ws : ℝ) (hgs : 0 < gs) (hws : 0 < ws) :
    (gs ^ 2 + ws ^ 2) / (2 * ws ^ 2) * (1 / (2 * gs) - gs / (2 * (gs ^ 2 + ws ^ 2))) = 1 / (4 * gs) := by
  field_simp
  ring

end EntropyProductionInCattaneoHeatConduction
